import Mathlib

/-!
# NH₂ density in a pulsed ammonia plasma

A well-mixed pulsed plasma has constant NH₃ density, constant electron density and rate coefficients during the on-phase of duration x, and no electrons during the off-phase of duration y. While on, NH₂ is produced at rate G per volume and converted to NH at frequency K. Walls and pumping always remove NH₂ at frequency b, so a = b + K is its on-phase loss frequency. Other sources and losses are neglected.

The NH₂ density n obeys dn/dt = G − a·n (on) and dn/dt = −b·n (off), with t the time since the phase began. S0 = G/a is the on-phase saturation density and m0 the initial on-phase density. E1 = exp(−a·x) and E2 = exp(−b·y). In the periodic state, top = (G/a)(1 − E1)/(1 − E1·E2) and bot = top·E2 are the maximum and minimum densities. Finally, q = (1 − E1)(1 − E2)/(1 − E1·E2).
-/

open Real

namespace NhDensityInAPulsedAmmonia

/-- The on-phase NH₂ density n(t) = S0 − (S0 − m0)·exp(−a·t) satisfies dn/dt = a·S0 − a·n, where a·S0 is the production rate. -/
theorem on_phase_density_satisfies_rate_equation (a t S0 m0 : ℝ) (ha : 0 < a) (ht : 0 < t) (hS0 : 0 < S0) (hm0 : 0 < m0) :
    deriv (fun t ↦ S0 - (S0 - m0) * exp ((-a) * t)) t = a * S0 - a * (S0 - (S0 - m0) * exp ((-a) * t)) := by
  have hder : HasDerivAt (fun t ↦ S0 - (S0 - m0) * exp ((-a) * t)) _ t :=
    (((hasDerivAt_id' _).const_mul (-a)).exp.const_mul (S0 - m0)).const_sub S0
  rw [hder.deriv]
  ring

/-- Starting from bot = top·E2, the NH₂ density at the end of the on-phase, G/a − (G/a − bot)·E1, equals top. -/
theorem on_phase_takes_minimum_density_to_maximum (G a b x y E1 E2 top bot : ℝ) (hG : 0 < G) (ha : 0 < a) (hb : 0 < b) (hx : 0 < x)
    (hy : 0 < y) (hne : 1 - E1 * E2 ≠ 0) (eE1 : E1 = exp ((-a) * x))
    (eE2 : E2 = exp ((-b) * y)) (etop : top = G / a * (1 - E1) / (1 - E1 * E2))
    (ebot : bot = top * E2) :
    G / a - (G / a - bot) * E1 = top := by
  subst ebot etop eE2 eE1
  grind

/-- The expression (G/a)·x − (G/a − bot)(1 − E1)/a for the time integral of the NH₂ density over the on-phase equals (G/a)(x − q/a). -/
theorem on_phase_exposure_in_terms_of_q (G a b x y E1 E2 top bot q : ℝ) (hG : 0 < G) (ha : 0 < a) (hb : 0 < b) (hx : 0 < x)
    (hy : 0 < y) (hne : 1 - E1 * E2 ≠ 0) (eE1 : E1 = exp ((-a) * x))
    (eE2 : E2 = exp ((-b) * y)) (etop : top = G / a * (1 - E1) / (1 - E1 * E2))
    (ebot : bot = top * E2) (eq : q = (1 - E1) * (1 - E2) / (1 - E1 * E2)) :
    G / a * x - (G / a - bot) * (1 - E1) / a = G / a * (x - q / a) := by
  subst eq ebot etop eE2 eE1
  grind

/-- The expression top·(1 − E2)/b for the time integral of the NH₂ density over the off-phase equals (G/a)·q/b. -/
theorem off_phase_exposure_in_terms_of_q (G a b x y E2 E1 q top : ℝ) (hG : 0 < G) (ha : 0 < a) (hb : 0 < b) (hx : 0 < x)
    (hy : 0 < y) (hne : 1 - E1 * E2 ≠ 0) (eE2 : E2 = exp ((-b) * y))
    (eE1 : E1 = exp ((-a) * x)) (eq : q = (1 - E1) * (1 - E2) / (1 - E1 * E2))
    (etop : top = G / a * (1 - E1) / (1 - E1 * E2)) :
    top * (1 - E2) / b = G / a * q / b := by
  subst etop eq eE1 eE2
  ring

end NhDensityInAPulsedAmmonia
